import Mathlib

/-!
# Damping and drag kernel of two composite-fermion layers

Two identical electron layers at filling 1/φ (φ even), a distance d apart, are composite-fermion Fermi seas exerting Coulomb drag. At small wave number q and low frequency ω, each has transverse conductivity σ_T = (e²/h)k_F/q, longitudinal conductivity σ = (e²/φh)²/σ_T and inverse density response Π⁻¹ = 1/χ − iγ, with compressibility χ and damping γ = e²ω/(q²σ). The drag kernel is K = |U|²(Im Π)², where U is the interlayer interaction screened in the random-phase approximation.

In the first theorem, y is ω, k the Fermi wave number k_F, ee is e², ph is φ, and hb is ħ = h/2π.

In the second, k is 1/χ, g is γ, Kk is K, Vb = 2πe²/(εq) is the bare intralayer interaction (Gaussian units, dielectric constant ε), and Ub = Vb·exp(−qd) the bare interlayer one. The in-phase (+) and out-of-phase (−) density modes have stiffnesses A± = k+Vb±Ub.
-/

open Real

namespace DampingAndDragKernelOfTwo

/-- With the longitudinal conductivity σ = (e²/φh)²/σ_T and the transverse conductivity σ_T = (e²/h)k_F/q, the damping γ = e²ω/(q²σ) equals hφ²k_Fω/q³. -/
theorem damping_from_composite_fermion_conductivity (y q k ee ph hb : ℝ) (hy : 0 < y) (hq : 0 < q) (hk : 0 < k) (hee : 0 < ee) (hph : 0 < ph)
    (hhb : 0 < hb) :
    ee * y / (q ^ 2 * ((ee / (ph * 2 * π * hb)) ^ 2 / (ee / (2 * π * hb) * k / q))) = 2 * π * hb * ph ^ 2 * k * y / q ^ 3 := by
  field_simp

/-- The drag kernel K = Ub²γ²/[(A₊² + γ²)(A₋² + γ²)] equals Ub/[4(1/χ + Vb)] times the difference γ²/(γ² + A₋²) − γ²/(γ² + A₊²) between an out-of-phase term and an in-phase term. -/
theorem drag_kernel_eq_difference_of_mode_terms (k g Vb Ub Kk : ℝ) (hk : 0 < k) (hg : 0 < g) (hVb : 0 < Vb) (hUb : 0 < Ub)
    (hne : ((k + Vb + Ub) ^ 2 + g ^ 2) * ((k + Vb - Ub) ^ 2 + g ^ 2) ≠ 0)
    (hne1 : g ^ 2 + (k + Vb - Ub) ^ 2 ≠ 0)
    (eKk : Kk = Ub ^ 2 * g ^ 2 / (((k + Vb + Ub) ^ 2 + g ^ 2) * ((k + Vb - Ub) ^ 2 + g ^ 2))) :
    Kk = Ub / (4 * (k + Vb)) * (g ^ 2 / (g ^ 2 + (k + Vb - Ub) ^ 2) - g ^ 2 / (g ^ 2 + (k + Vb + Ub) ^ 2)) := by
  subst eKk
  field_simp
  ring

end DampingAndDragKernelOfTwo
